import Mathlib

/-!
# Raman tensor ratio and longitudinal phonon energy in a zinc blende crystal

Consider long-wave optical phonons in a harmonic, undamped zinc blende crystal without free carriers, lit below the band gap. With u the relative sublattice displacement and E the macroscopic field, the susceptibility changes by δχ_ij = |ε_ijk|(ai·u_k + bi·E_k), where ε_ijk is the permutation symbol. Here mm is an ion pair's reduced mass, nn the number of pairs per volume, qs the effective charge, ee the permittivity ε₀ε∞, and wT the transverse angular frequency ω_TO. The transverse mode is taken without a field; the longitudinal mode carries E = −(nn·qs/ee)·u. Their Raman constants are thus d_TO = ai and d_LO = ai − bi·nn·qs/ee. W2 = nn·qs²/(ee·mm) is the splitting ω_LO² − ω_TO², and Cs = ai·qs/(bi·mm·wT²) is the Faust–Henry coefficient. These relations are premises of the algebraic identities below, which take mm, nn, qs, ee, wT, ai and bi positive.
-/

open Real

namespace RamanTensorRatioAndLongitudinalPhonon

/-- For positive parameters, including ai, bi and qs, the ratio of the Raman constants d_LO/d_TO = (ai − bi·nn·qs/ee)/ai equals 1 − W2/(Cs·wT²). -/
theorem raman_constant_ratio_from_faust_henry_coefficient (mm nn qs ee wT ai bi Cs W2 : ℝ) (hmm : 0 < mm) (hnn : 0 < nn) (hqs : 0 < qs)
    (hee : 0 < ee) (hwT : 0 < wT) (hai : 0 < ai) (hbi : 0 < bi)
    (eCs : Cs = ai * qs / (bi * mm * wT ^ 2)) (eW2 : W2 = nn * qs ^ 2 / (ee * mm)) :
    (ai - bi * nn * qs / ee) / ai = 1 - W2 / (Cs * wT ^ 2) := by
  subst eW2 eCs
  field_simp

/-- Per unit squared displacement, the elastic energy density nn·mm·wT²/2 and the field energy density ee·(nn·qs/ee)²/2 of the longitudinal mode add up to nn·mm·(wT² + W2)/2, where wT² + W2 is ω_LO². -/
theorem elastic_plus_field_energy_gives_longitudinal_stiffness (mm nn qs ee wT W2 : ℝ) (hmm : 0 < mm) (hnn : 0 < nn) (hqs : 0 < qs) (hee : 0 < ee)
    (hwT : 0 < wT) (eW2 : W2 = nn * qs ^ 2 / (ee * mm)) :
    nn * mm * wT ^ 2 / 2 + ee * (nn * qs / ee) ^ 2 / 2 = nn * mm * (wT ^ 2 + W2) / 2 := by
  subst eW2
  field_simp

end RamanTensorRatioAndLongitudinalPhonon
